import Mathlib

/-!
# Oxide polishing with a protective adsorbed polymer: slopes of the removal rate

A slurry polymer protects the oxide sites it occupies during polishing. Assume identical, independent sites in Langmuir equilibrium at local pressure P/f (nominal pressure P, pressure-independent contact fraction f), occupation costing work wP/f, and Preston's law on clear contacted sites. The removal rate is then R = KₚPV/(1+Kc·exp(−Pw/(fkT))), with removal coefficient Kₚ, sliding speed V, zero-load adsorption constant K, polymer concentration c, gap volume w per occupied site and thermal energy kT. The theorems differentiate this rate law.

In them, x = P/P₀ with P₀ = fkT/w, and a = ln(Kc) > 0. Thus x/(1+exp(a−x)) is the reduced rate R/(KₚVP₀), and θ = exp(a−x)/(1+exp(a−x)) is the occupied fraction of contacted sites. In the last theorem, g is the contact fraction f and y = Pw/(kT), so y/g = x and y/(1+exp(a−y/g)) = Rw/(KₚVkT).
-/

open Real

namespace OxidePolishingWithAProtectiveAdsorbed

/-- At zero pressure, the derivative of the reduced removal rate with respect to the reduced pressure x is 1/(1 + exp a), that is 1/(1 + Kc). -/
theorem reduced_rate_slope_at_zero_pressure (a : ℝ) (ha : 0 < a) :
    deriv (fun x ↦ x / (1 + exp (a - x))) 0 = 1 / (1 + exp a) := by
  have hder : HasDerivAt (fun x ↦ x / (1 + exp (a - x))) _ 0 :=
    (hasDerivAt_id' _).fun_div (((hasDerivAt_id' _).const_sub a).exp.const_add 1) (by positivity)
  rw [hder.deriv]
  field_simp
  ring

/-- At positive reduced pressure x, the logarithmic slope of the removal rate with respect to pressure, d ln R/d ln P, equals 1 + xθ, where θ is the occupied fraction of contacted sites. -/
theorem log_slope_of_rate_in_pressure (x a : ℝ) (hx : 0 < x) (ha : 0 < a) :
    x * deriv (fun x ↦ log (x / (1 + exp (a - x)))) x = 1 + x * exp (a - x) / (1 + exp (a - x)) := by
  have hder : HasDerivAt (fun x ↦ log (x / (1 + exp (a - x)))) _ x :=
    ((hasDerivAt_id' _).fun_div (((hasDerivAt_id' _).const_sub a).exp.const_add 1) (by positivity)).log (by positivity)
  rw [hder.deriv]
  field_simp
  ring

/-- At fixed positive nominal pressure, the logarithmic slope of the removal rate with respect to the contact fraction g, ∂ ln R/∂ ln g, equals −(y/g)θ, where θ is the occupied fraction of contacted sites at reduced pressure y/g. -/
theorem log_slope_of_rate_in_contact_fraction (a y g : ℝ) (ha : 0 < a) (hy : 0 < y) (hg : 0 < g) :
    g * deriv (fun g ↦ log (y / (1 + exp (a - y / g)))) g = (-(y / g)) * exp (a - y / g) / (1 + exp (a - y / g)) := by
  have hder : HasDerivAt (fun g ↦ log (y / (1 + exp (a - y / g)))) _ g :=
    ((hasDerivAt_const _ y).fun_div ((((hasDerivAt_const _ y).fun_div (hasDerivAt_id' _) (by positivity)).const_sub a).exp.const_add 1) (by positivity)).log (by positivity)
  rw [hder.deriv]
  field_simp
  ring

end OxidePolishingWithAProtectiveAdsorbed
